import Mathlib

/-!
# Left-right correlation of two electrons in a two-site bond

Two electrons share two equivalent sites with real orthonormal orbitals a and b, in the Pariser-Parr-Pople model with zero differential overlap. The hopping amplitude is −t, with t > 0, and U is the on-site repulsion minus the intersite repulsion. With Ws = √(U² + 16t²), the singlet ground state has energy Es = (U − Ws)/2 and bond order ps = 4t/Ws. The parameter ks = U/Ws sets the depth of its correlation hole, which is −ks(a² − b²)/2 for a reference electron on the site of a. In terms of y = U/(4t), this parameter equals y/√(1 + y²). The restricted Hartree-Fock (RHF) state has energy U/2 − 2t. Going from the RHF state to the ground state changes the electron repulsion by −ks·U/2 and the hopping energy by 2t(1 − ps). These model expressions are taken as given.
-/

open Real

namespace LeftRightCorrelationOfTwoElectrons

/-- For y = U/(4t) > 0, the derivative with respect to y of the depth parameter y/√(1 + y²) of the correlation hole is 1/(√(1 + y²))³. -/
theorem deriv_correlation_hole_depth (y : ℝ) (hy : 0 < y) :
    deriv (fun y ↦ y / √(1 + y ^ 2)) y = 1 / (√(1 + y ^ 2)) ^ 3 := by
  have hder : HasDerivAt (fun y ↦ y / √(1 + y ^ 2)) _ y :=
    (hasDerivAt_id' _).fun_div ((((hasDerivAt_id' _).fun_pow 2).const_add 1).sqrt (by positivity)) (by positivity)
  rw [hder.deriv]
  field_simp
  rw [Real.sq_sqrt (by positivity)]
  ring

/-- For t > 0 and U > 0, the change in electron repulsion, −ks·U/2, and the change in hopping energy, 2t(1 − ps), add up to the correlation energy: the ground-state energy Es minus the RHF energy U/2 − 2t. -/
theorem repulsion_change_add_hopping_change_eq_correlation_energy (t U Ws Es ks ps : ℝ) (ht : 0 < t) (hU : 0 < U) (eWs : Ws = √(U ^ 2 + 16 * t ^ 2))
    (eEs : Es = (U - Ws) / 2) (eks : ks = U / Ws) (eps : ps = 4 * t / Ws) :
    (-ks) * U / 2 + 2 * t * (1 - ps) = Es - (U / 2 - 2 * t) := by
  subst eps eks eEs eWs
  grind

end LeftRightCorrelationOfTwoElectrons
